import Mathlib

/-!
# Growth rate of the Ga excess on an idle GaAs wafer under an As₂ flux

A hot GaAs wafer receives an As₂ flux f0 and no Ga flux. Its surface is in local equilibrium with the crystal through GaAs(s) ⇌ Ga(g) + ½As₂(g), and both vapour species have unit accommodation. The Ga activity x is the equilibrium Ga pressure divided by the vapour pressure of pure liquid Ga; droplets form at x = 1. At x = 1 the evaporation fluxes are f1 for Ga atoms and f2 for As₂ molecules. By mass action, at activity x they are x·f1 and f2/x². The crystal releases Ga and As in equal numbers, so the surface Ga excess per area grows at the net loss rate of As atoms minus that of Ga atoms, G(x) = 2(f2/x² − f0) − x·f1. This expression is taken as a premise, with x, f0, f1 and f2 positive.
-/

open Real

namespace GrowthRateOfTheGaExcess

/-- At positive Ga activity x, the derivative of the growth rate G of the Ga excess with respect to x is −(4·f2/x³ + f1). -/
theorem ga_excess_rate_deriv_wrt_activity (x f1 f2 f0 : ℝ) (hx : 0 < x) (hf1 : 0 < f1) (hf2 : 0 < f2) (hf0 : 0 < f0) :
    deriv (fun x ↦ 2 * (f2 / x ^ 2 - f0) - x * f1) x = -(4 * f2 / x ^ 3 + f1) := by
  have hder : HasDerivAt (fun x ↦ 2 * (f2 / x ^ 2 - f0) - x * f1) _ x :=
    ((((hasDerivAt_const _ f2).fun_div ((hasDerivAt_id' _).fun_pow 2) (by positivity)).sub_const f0).const_mul 2).fun_sub ((hasDerivAt_id' _).mul_const f1)
  rw [hder.deriv]
  field_simp
  ring

/-- At Ga activity x = 1, the growth rate of the Ga excess equals twice the difference between f2 − f1/2 and the incident As₂ flux f0. -/
theorem ga_excess_rate_at_unit_activity (f1 f2 f0 : ℝ) (hf1 : 0 < f1) (hf2 : 0 < f2) (hf0 : 0 < f0) :
    2 * (f2 / 1 ^ 2 - f0) - 1 * f1 = 2 * (f2 - f1 / 2 - f0) := by
  ring

end GrowthRateOfTheGaExcess
